import Mathlib

/-!
# Electron temperature of an attachment-controlled plasma source with NF₃ depletion

A steady, well-stirred plasma source is fed with NF₃ at mole fraction y in Ar. Electrons are made only by ionization of Ar, with rate coefficient k₀ exp(−Es/Tₑ), and lost only by dissociative attachment to NF₃, with rate coefficient kₐ; k₀ and kₐ are constant. Only attachment destroys NF₃, and its fragments are inert. The electron and flow balances give the electron temperature, in energy units, as Tₑ = Es/(Ls + g), which is taken as given here.

Es is the ionization energy in the rate coefficient, and Ls = ln[k₀(1 − y)/(kₐ y)]. The depletion variable is g = ln(1 + kₐ nₑ τ), with electron density nₑ and residence time τ. It is the logarithm of the factor by which the NF₃-to-Ar ratio inside falls below that of the feed. Undepleted feed, g = 0, gives T₀ = Es/Ls.
-/

open Real

namespace ElectronTemperatureOfAnAttachmentControlled

/-- For positive Es and Ls, the derivative of the electron temperature Es/(Ls + g) with respect to the depletion variable g is −Es/Ls² at g = 0. -/
theorem electron_temperature_slope_at_zero_depletion (Es Ls : ℝ) (hEs : 0 < Es) (hLs : 0 < Ls) (hne : Ls + 0 ≠ 0) :
    deriv (fun g ↦ Es / (Ls + g)) 0 = (-Es) / Ls ^ 2 := by
  have hder : HasDerivAt (fun g ↦ Es / (Ls + g)) _ 0 :=
    (hasDerivAt_const _ Es).fun_div ((hasDerivAt_id' _).const_add Ls) (by positivity)
  rw [hder.deriv]
  ring

/-- For positive Es, Ls and g, the electron temperature Es/(Ls + g) exceeds its first-order form T₀(1 − g/Ls) by exactly T₀(g/Ls)²/(1 + g/Ls), where T₀ = Es/Ls. -/
theorem electron_temperature_first_order_remainder (Es Ls g : ℝ) (hEs : 0 < Es) (hLs : 0 < Ls) (hg : 0 < g) :
    Es / (Ls + g) - Es / Ls * (1 - g / Ls) = Es / Ls * (g / Ls) ^ 2 / (1 + g / Ls) := by
  field_simp
  ring

end ElectronTemperatureOfAnAttachmentControlled
